import Mathlib

/-!
# Solid–liquid coexistence in a laser-heated silicon film

A laser of intensity Js uniformly lights an opaque silicon film of thickness hs on a sapphire plate of thickness ds and constant thermal conductivity ks. The film has a single temperature Tf. All heat leaves through the plate's back, held at Tb, and z is depth in the plate. Solid and liquid patches span the film's thickness and have reflectivities rs and rl, with rl > rs in the model. While both coexist, the film stays at its melting point and the plate draws the flux Qs. An arbitrary liquid area fraction is x; the steady one is fs = ((1 − rs)·Js − Qs)/((rl − rs)·Js). After a sudden intensity step to Js within the coexistence window, the fraction relaxes from f0 to fs with time constant τ = Ls·hs/((rl − rs)·Js), where Ls is the latent heat per volume.
-/

open Real

namespace SolidLiquidCoexistenceInALaser

/-- For the linear temperature profile T(z) = Tf − (Tf − Tb)·z/ds in the plate, the conductive flux −ks·dT/dz equals ks·(Tf − Tb)/ds. -/
theorem heat_flux_of_linear_profile (z ks ds Tf Tb : ℝ) (hz : 0 < z) (hks : 0 < ks) (hds : 0 < ds) (hTf : 0 < Tf)
    (hTb : 0 < Tb) :
    (-ks) * deriv (fun z ↦ Tf - (Tf - Tb) * z / ds) z = ks * (Tf - Tb) / ds := by
  have hder : HasDerivAt (fun z ↦ Tf - (Tf - Tb) * z / ds) _ z :=
    (((hasDerivAt_id' _).const_mul (Tf - Tb)).div_const ds).const_sub Tf
  rw [hder.deriv]
  ring

/-- At liquid fraction x, the area-weighted absorbed flux equals that of a solid film, (1 − rs)·Js, minus x·(rl − rs)·Js. -/
theorem absorbed_flux_linear_in_liquid_fraction (x rs rl Js : ℝ) (hx : 0 < x) (hrs : 0 < rs) (hrl : 0 < rl) (hJs : 0 < Js) :
    ((1 - x) * (1 - rs) + x * (1 - rl)) * Js = (1 - rs) * Js - x * (rl - rs) * Js := by
  ring

/-- At the liquid fraction fs, the film absorbs exactly the flux Qs that the plate draws. -/
theorem steady_fraction_balances_absorption_and_conduction (rs rl Js Qs fs : ℝ) (hrs : 0 < rs) (hrl : 0 < rl) (hJs : 0 < Js) (hQs : 0 < Qs)
    (hne : (rl - rs) * Js ≠ 0) (efs : fs = ((1 - rs) * Js - Qs) / ((rl - rs) * Js)) :
    ((1 - fs) * (1 - rs) + fs * (1 - rl)) * Js = Qs := by
  subst efs
  grind

/-- At the intensity Qs/(1 − rs), the formula for the steady liquid fraction gives 0. -/
theorem steady_fraction_zero_at_lower_threshold (rs rl Qs : ℝ) (hrs : 0 < rs) (hrl : 0 < rl) (hQs : 0 < Qs)
    (hne : (rl - rs) * (Qs / (1 - rs)) ≠ 0) (hne1 : 1 - rs ≠ 0) :
    ((1 - rs) * (Qs / (1 - rs)) - Qs) / ((rl - rs) * (Qs / (1 - rs))) = 0 := by
  field_simp
  ring

/-- At the intensity Qs/(1 − rl), the formula for the steady liquid fraction gives 1. -/
theorem steady_fraction_one_at_upper_threshold (rs rl Qs : ℝ) (hrs : 0 < rs) (hrl : 0 < rl) (hQs : 0 < Qs)
    (hne : (rl - rs) * (Qs / (1 - rl)) ≠ 0) (hne1 : 1 - rl ≠ 0) :
    ((1 - rs) * (Qs / (1 - rl)) - Qs) / ((rl - rs) * (Qs / (1 - rl))) = 1 := by
  grind

/-- The derivative of the steady liquid fraction with respect to the intensity Js is Qs/((rl − rs)·Js²). -/
theorem derivative_of_steady_fraction_in_intensity (rs rl Js Qs : ℝ) (hrs : 0 < rs) (hrl : 0 < rl) (hJs : 0 < Js) (hQs : 0 < Qs)
    (hne : (rl - rs) * Js ≠ 0) (hne1 : (rl - rs) * Js ^ 2 ≠ 0) :
    deriv (fun Js ↦ ((1 - rs) * Js - Qs) / ((rl - rs) * Js)) Js = Qs / ((rl - rs) * Js ^ 2) := by
  have hder : HasDerivAt (fun Js ↦ ((1 - rs) * Js - Qs) / ((rl - rs) * Js)) _ Js :=
    (((hasDerivAt_id' _).const_mul (1 - rs)).sub_const Qs).fun_div ((hasDerivAt_id' _).const_mul (rl - rs)) hne
  rw [hder.deriv]
  field_simp
  ring

/-- At time t = 0, the relaxation curve fs + (f0 − fs)·exp(−t/τ) takes the value f0. -/
theorem relaxation_curve_starts_at_initial_fraction (rs rl Js Qs Ls hs f0 : ℝ) (hrs : 0 < rs) (hrl : 0 < rl) (hJs : 0 < Js) (hQs : 0 < Qs)
    (hLs : 0 < Ls) (hhs : 0 < hs) (hf0 : 0 < f0) (hne : (rl - rs) * Js ≠ 0) :
    ((1 - rs) * Js - Qs) / ((rl - rs) * Js) + (f0 - ((1 - rs) * Js - Qs) / ((rl - rs) * Js)) * exp ((-0) * (rl - rs) * Js / (Ls * hs)) = f0 := by
  norm_num

/-- With the liquid fraction following its steady value fs, the reflected intensity ((1 − fs)·rs + fs·rl)·Js has derivative 1 with respect to the incident intensity Js. -/
theorem steady_reflected_intensity_has_unit_slope (rs rl Js Qs : ℝ) (hrs : 0 < rs) (hrl : 0 < rl) (hJs : 0 < Js) (hQs : 0 < Qs)
    (hne : (rl - rs) * Js ≠ 0) :
    deriv (fun Js ↦ ((1 - ((1 - rs) * Js - Qs) / ((rl - rs) * Js)) * rs + ((1 - rs) * Js - Qs) / ((rl - rs) * Js) * rl) * Js) Js = 1 := by
  have hder : HasDerivAt (fun Js ↦ ((1 - ((1 - rs) * Js - Qs) / ((rl - rs) * Js)) * rs + ((1 - rs) * Js - Qs) / ((rl - rs) * Js) * rl) * Js) _ Js :=
    (((((((hasDerivAt_id' _).const_mul (1 - rs)).sub_const Qs).fun_div ((hasDerivAt_id' _).const_mul (rl - rs)) hne).const_sub 1).mul_const rs).fun_add (((((hasDerivAt_id' _).const_mul (1 - rs)).sub_const Qs).fun_div ((hasDerivAt_id' _).const_mul (rl - rs)) hne).mul_const rl)).fun_mul (hasDerivAt_id' _)
  rw [hder.deriv]
  grind

end SolidLiquidCoexistenceInALaser
